import Mathlib

/-!
# Mask budget and trench depth for a block copolymer film on an oxide

A block copolymer film of thickness H with vertical domains lies on a brush layer of thickness B above an oxide. A first etch removes one block and then the brush in the openings; a second etch cuts trenches into the oxide. Both etches act vertically at constant rates. In the first, the brush etches as fast as the block that stays, and ss is the rate of the removed block divided by that of the staying block. This etch lasts (1 + ov) times the time that just clears an opening through block and brush. In the second, sg is the etch rate of the oxide divided by the common rate of staying block and brush. If polymer remains on the lines after the first etch and the oxide is thick enough, the greatest trench depth is sg · (H + B − (1 + ov) · (H/ss + B)).
-/

open Real

namespace MaskBudgetAndTrenchDepthFor

/-- The polymer mask left on a line, written as its thickness when the opening just clears minus the loss during overetch, equals a term proportional to the film thickness minus the brush term ov · B. -/
theorem remaining_mask_eq_film_term_sub_brush_term (H B ov ss : ℝ) (hH : 0 < H) (hB : 0 < B) (hov : 0 < ov) (hss : 0 < ss) :
    H * (1 - 1 / ss) - ov * (H / ss + B) = H * (1 - (1 + ov) / ss) - ov * B := by
  ring

/-- The derivative of the greatest trench depth with respect to the film thickness H is sg · (1 − (1 + ov)/ss). -/
theorem deriv_trench_depth_wrt_film_thickness (H B ov ss sg : ℝ) (hH : 0 < H) (hB : 0 < B) (hov : 0 < ov) (hss : 0 < ss) (hsg : 0 < sg) :
    deriv (fun H ↦ sg * (H + B - (1 + ov) * (H / ss + B))) H = sg * (1 - (1 + ov) / ss) := by
  have hder : HasDerivAt (fun H ↦ sg * (H + B - (1 + ov) * (H / ss + B))) _ H :=
    (((hasDerivAt_id' _).add_const B).fun_sub ((((hasDerivAt_id' _).div_const ss).add_const B).const_mul (1 + ov))).const_mul sg
  rw [hder.deriv]
  ring

/-- The derivative of the greatest trench depth with respect to the brush thickness B is −sg · ov. -/
theorem deriv_trench_depth_wrt_brush_thickness (H B ov ss sg : ℝ) (hH : 0 < H) (hB : 0 < B) (hov : 0 < ov) (hss : 0 < ss) (hsg : 0 < sg) :
    deriv (fun B ↦ sg * (H + B - (1 + ov) * (H / ss + B))) B = (-sg) * ov := by
  have hder : HasDerivAt (fun B ↦ sg * (H + B - (1 + ov) * (H / ss + B))) _ B :=
    (((hasDerivAt_id' _).const_add H).fun_sub (((hasDerivAt_id' _).const_add (H / ss)).const_mul (1 + ov))).const_mul sg
  rw [hder.deriv]
  ring

/-- The derivative of the greatest trench depth with respect to the overetch fraction ov is −sg · (H/ss + B). -/
theorem deriv_trench_depth_wrt_overetch (H B ov ss sg : ℝ) (hH : 0 < H) (hB : 0 < B) (hov : 0 < ov) (hss : 0 < ss) (hsg : 0 < sg) :
    deriv (fun ov ↦ sg * (H + B - (1 + ov) * (H / ss + B))) ov = (-sg) * (H / ss + B) := by
  have hder : HasDerivAt (fun ov ↦ sg * (H + B - (1 + ov) * (H / ss + B))) _ ov :=
    ((((hasDerivAt_id' _).const_add 1).mul_const (H / ss + B)).const_sub (H + B)).const_mul sg
  rw [hder.deriv]
  ring

/-- The derivative of the greatest trench depth with respect to the block selectivity ss is sg · (1 + ov) · H/ss². -/
theorem deriv_trench_depth_wrt_block_selectivity (H B ov ss sg : ℝ) (hH : 0 < H) (hB : 0 < B) (hov : 0 < ov) (hss : 0 < ss) (hsg : 0 < sg) :
    deriv (fun ss ↦ sg * (H + B - (1 + ov) * (H / ss + B))) ss = sg * (1 + ov) * H / ss ^ 2 := by
  have hder : HasDerivAt (fun ss ↦ sg * (H + B - (1 + ov) * (H / ss + B))) _ ss :=
    (((((hasDerivAt_const _ H).fun_div (hasDerivAt_id' _) (by positivity)).add_const B).const_mul (1 + ov)).const_sub (H + B)).const_mul sg
  rw [hder.deriv]
  ring

end MaskBudgetAndTrenchDepthFor
